import Mathlib

/-!
# Feed ratio and H₂O fraction of an equilibrated CO₂/H₂ gas

A feed of rinv moles of CO₂ and 1 mole of H₂ reacts by CO₂ + H₂ = CO + H₂O at fixed temperature. The gases are ideal; solid carbon and hydrocarbons are excluded, and free O₂ is left out of the atom balances. The equilibrium constant of the reaction is kk = p(CO)p(H₂O)/[p(CO₂)p(H₂)]. The wanted ratio p(CO₂)/p(CO) at equilibrium is s, and xinv is the extent of reaction in moles, equal to the amount of CO and to that of H₂O formed. For the equilibrated gas, z is the natural logarithm of the O₂ pressure divided by its value at p(CO₂) = p(CO), so that p(CO₂)/p(CO) = exp(z/2). The fraction n(H₂O)/[n(H₂) + n(H₂O)] at z is fz.
-/

open Real

namespace FeedRatioAndHOFraction

/-- The feed ratio and the extent of reaction calculated from the wanted CO₂/CO ratio satisfy the mass-action law of CO₂ + H₂ = CO + H₂O. -/
theorem feed_ratio_and_extent_satisfy_mass_action_law (kk s rinv xinv : ℝ) (hkk : 0 < kk) (hs : 0 < s)
    (erinv : rinv = kk * s * (1 + s) / (1 + kk * s)) (exinv : xinv = kk * s / (1 + kk * s)) :
    xinv ^ 2 = kk * (rinv - xinv) * (1 - xinv) := by
  subst exinv erinv
  field_simp
  ring

/-- With the feed ratio and the extent of reaction calculated from s, the remaining CO₂ divided by the CO formed equals s. -/
theorem feed_ratio_and_extent_give_wanted_co2_co_ratio (kk s rinv xinv : ℝ) (hkk : 0 < kk) (hs : 0 < s)
    (erinv : rinv = kk * s * (1 + s) / (1 + kk * s)) (exinv : xinv = kk * s / (1 + kk * s)) :
    (rinv - xinv) / xinv = s := by
  subst exinv erinv
  field_simp
  ring

/-- The derivative of the H₂O fraction of the H₂/H₂O couple with respect to the logarithm of the O₂ pressure is half the product of the H₂O and H₂ fractions. -/
theorem deriv_h2o_fraction_wrt_log_oxygen_pressure (kk z fz : ℝ) (hkk : 0 < kk) (efz : fz = kk * exp (z / 2) / (1 + kk * exp (z / 2))) :
    deriv (fun z ↦ kk * exp (z / 2) / (1 + kk * exp (z / 2))) z = fz * (1 - fz) / 2 := by
  subst efz
  have hder : HasDerivAt (fun z ↦ kk * exp (z / 2) / (1 + kk * exp (z / 2))) _ z :=
    (((hasDerivAt_id' _).div_const 2).exp.const_mul kk).fun_div ((((hasDerivAt_id' _).div_const 2).exp.const_mul kk).const_add 1) (by positivity)
  rw [hder.deriv]
  field_simp

end FeedRatioAndHOFraction
